import Mathlib

/-!
# Drain current and extrapolated threshold of a p-channel MOSFET with unequal source and drain resistances

A p-channel MOSFET in strong inversion carries a drift current of magnitude Iy through constant source and drain resistances Rs and Rd, with r = Rs + Rd. At the outer terminals, vd is the source-to-drain voltage and Vg the source-to-gate voltage. The hole charge per area is Cox(Vg − Vt − mV), with threshold voltage Vt, constant m, and V the sign-reversed channel potential relative to the body, which is tied to the outer source terminal. The mean of Vg − Vt − mV over the channel's potential range is y. The mobility is μ0/(1 + t0·y), and b = μ0·Cox·W/L for channel width W and length L. Further, t = t0 + b·r, k = m·b·(Rs − Rd)·vd/2, fy = Iy/(b·vd), and Xy = Vg − Vt − m·vd/2 is the terminal overdrive.
-/

open Real

namespace DrainCurrentAndExtrapolatedThresholdOf

/-- The explicit drain current, with mobility degradation and total series resistance combined in one coefficient, satisfies the channel equation in which the voltage across the channel is vd − Iy·r. -/
theorem explicit_current_satisfies_channel_equation (vd b t0 r y Iy : ℝ) (hvd : 0 < vd) (hb : 0 < b) (ht0 : 0 < t0) (hr : 0 < r) (hy : 0 < y)
    (eIy : Iy = b * vd * y / (1 + (t0 + b * r) * y)) :
    Iy * (1 + t0 * y) = b * y * (vd - Iy * r) := by
  subst eIy
  field_simp
  ring

/-- The mean overdrive y equals the drain current Iy divided by b·vd − (t0 + b·r)·Iy, provided this divisor is not zero. -/
theorem mean_overdrive_from_drain_current (vd b t0 r y Iy : ℝ) (hvd : 0 < vd) (hb : 0 < b) (ht0 : 0 < t0) (hr : 0 < r) (hy : 0 < y)
    (hne : b * vd - (t0 + b * r) * Iy ≠ 0) (eIy : Iy = b * vd * y / (1 + (t0 + b * r) * y)) :
    Iy / (b * vd - (t0 + b * r) * Iy) = y := by
  subst eIy
  field_simp
  ring

/-- For a source resistance larger than the drain resistance (k > 0), the tangent to the curve of scaled current fy against terminal overdrive Xy at fixed vd reaches zero current at the overdrive −t·y². -/
theorem tangent_intercept_for_larger_source_resistance (y t k fy Xy : ℝ) (hy : 0 < y) (ht : 0 < t) (hk : 0 < k)
    (hne : deriv (fun y ↦ y / (1 + t * y)) y ≠ 0) (efy : fy = y / (1 + t * y))
    (eXy : Xy = y + k * fy) :
    Xy - fy * deriv (fun y ↦ y + k * (y / (1 + t * y))) y / deriv (fun y ↦ y / (1 + t * y)) y = (-t) * y ^ 2 := by
  subst eXy efy
  have hder1 : HasDerivAt (fun y ↦ y + k * (y / (1 + t * y))) _ y :=
    (hasDerivAt_id' _).fun_add (((hasDerivAt_id' _).fun_div (((hasDerivAt_id' _).const_mul t).const_add 1) (by positivity)).const_mul k)
  have hder2 : HasDerivAt (fun y ↦ y / (1 + t * y)) _ y :=
    (hasDerivAt_id' _).fun_div (((hasDerivAt_id' _).const_mul t).const_add 1) (by positivity)
  rw [hder1.deriv, hder2.deriv]
  field_simp
  ring

end DrainCurrentAndExtrapolatedThresholdOf
